import Mathlib

/-!
# Consumed life within a period of bipolar voltage stress

A capacitor film is stressed by a rectangular voltage of period T, positive for the time D·T and then negative for (1 − D)·T. Both polarities create the same defects with the same time exponent n, no defect recovers, and further damage depends on the past through the defect density N alone. The film fails at the density N_c. The consumed life (N/N_c)^(1/n) then grows linearly in each phase, at the rate a in the positive phase and b in the negative phase. Here a and b are the reciprocals of the lifetimes of a fresh film under the constant positive and the constant negative voltage. The mean rate over a whole period is D·a + (1 − D)·b. The time v counts from the start of a period, within its positive phase, and w from the start of the negative phase.
-/

open Real

namespace ConsumedLifeWithinAPeriodOf

/-- At time v in the positive phase, the life consumed since the start of the period minus the life that the mean rate would consume in the same time is (1 − D)·(a − b)·v. -/
theorem consumed_life_deviation_in_positive_phase (D a b v : ℝ) (hD : 0 < D) (ha : 0 < a) (hb : 0 < b) (hv : 0 < v) :
    a * v - (D * a + (1 - D) * b) * v = (1 - D) * (a - b) * v := by
  ring

/-- At time w in the negative phase, the life consumed since the start of the period minus the life that the mean rate would consume in the same time is D·(a − b)·((1 − D)·T − w). -/
theorem consumed_life_deviation_in_negative_phase (D T a b w : ℝ) (hD : 0 < D) (hT : 0 < T) (ha : 0 < a) (hb : 0 < b) (hw : 0 < w) :
    D * T * a + w * b - (D * a + (1 - D) * b) * (D * T + w) = D * (a - b) * ((1 - D) * T - w) := by
  ring

end ConsumedLifeWithinAPeriodOf
